import Mathlib

/-!
# Density and depth of fluorine charge in a GaN transistor barrier from two threshold shifts

Fluorine adds fixed negative charge to the barrier of a laterally uniform GaN transistor and changes nothing else. The barrier has constant permittivity e1 and no mobile charge; threshold is defined by a fixed channel electron density. Each fluorine ion carries charge −q (q > 0), n is the fluorine sheet density, and d is the depth of its centroid below the barrier surface.

The threshold shifts relative to fluorine-free devices are taken as premises: U = q·n·d/e1 with the gate directly on the barrier, and W = q·n·(d + a)/e1 with a gate dielectric inserted and the profile unchanged. The length a is the dielectric's thickness times the ratio of barrier permittivity to dielectric permittivity.

From readings U and W, the inferred density is e1·(W − U)/(q·a) and the inferred depth is a·U/(W − U). Derivatives are taken at fixed a, q and e1.
-/

open Real

namespace DensityAndDepthOfFluorineCharge

/-- With the model shifts U = q·n·d/e1 and W = q·n·(d + a)/e1, the expression e1·(W − U)/(q·a) equals the sheet density n. -/
theorem sheet_density_recovered_from_two_shifts (a q e1 n d : ℝ) (ha : 0 < a) (hq : 0 < q) (he1 : 0 < e1) (hn : 0 < n) (hd : 0 < d) :
    e1 * (q * n * (d + a) / e1 - q * n * d / e1) / (q * a) = n := by
  field_simp
  ring

/-- With the model shifts U = q·n·d/e1 and W = q·n·(d + a)/e1, and W ≠ U, the expression a·U/(W − U) equals the centroid depth d. -/
theorem centroid_depth_recovered_from_two_shifts (a q e1 n d : ℝ) (ha : 0 < a) (hq : 0 < q) (he1 : 0 < e1) (hn : 0 < n) (hd : 0 < d)
    (hne : q * n * (d + a) / e1 - q * n * d / e1 ≠ 0) :
    a * (q * n * d / e1) / (q * n * (d + a) / e1 - q * n * d / e1) = d := by
  grind

/-- For W ≠ U, the derivative of the inferred depth with respect to U at fixed W is a·W/(W − U)². -/
theorem inferred_depth_deriv_wrt_shift_without_dielectric (a U W : ℝ) (ha : 0 < a) (hU : 0 < U) (hW : 0 < W) (hne : W - U ≠ 0)
    (hne1 : (W - U) ^ 2 ≠ 0) :
    deriv (fun U ↦ a * U / (W - U)) U = a * W / (W - U) ^ 2 := by
  have hder : HasDerivAt (fun U ↦ a * U / (W - U)) _ U :=
    ((hasDerivAt_id' _).const_mul a).fun_div ((hasDerivAt_id' _).const_sub W) hne
  rw [hder.deriv]
  ring

/-- For W ≠ U, the derivative of the inferred depth with respect to W at fixed U is −a·U/(W − U)². -/
theorem inferred_depth_deriv_wrt_shift_with_dielectric (a U W : ℝ) (ha : 0 < a) (hU : 0 < U) (hW : 0 < W) (hne : W - U ≠ 0)
    (hne1 : (W - U) ^ 2 ≠ 0) :
    deriv (fun W ↦ a * U / (W - U)) W = (-a) * U / (W - U) ^ 2 := by
  have hder : HasDerivAt (fun W ↦ a * U / (W - U)) _ W :=
    (hasDerivAt_const _ (a * U)).fun_div ((hasDerivAt_id' _).sub_const U) hne
  rw [hder.deriv]
  ring

/-- For W ≠ U, the squares of the partial derivatives of the inferred depth with respect to U and W add up to a²·(U² + W²)/(W − U)⁴. -/
theorem inferred_depth_sum_of_squared_derivs (a U W : ℝ) (ha : 0 < a) (hU : 0 < U) (hW : 0 < W) (hne : W - U ≠ 0)
    (hne1 : (W - U) ^ 4 ≠ 0) :
    (deriv (fun U ↦ a * U / (W - U)) U) ^ 2 + (deriv (fun W ↦ a * U / (W - U)) W) ^ 2 = a ^ 2 * (U ^ 2 + W ^ 2) / (W - U) ^ 4 := by
  have hder1 : HasDerivAt (fun U ↦ a * U / (W - U)) _ U :=
    ((hasDerivAt_id' _).const_mul a).fun_div ((hasDerivAt_id' _).const_sub W) hne
  have hder2 : HasDerivAt (fun W ↦ a * U / (W - U)) _ W :=
    (hasDerivAt_const _ (a * U)).fun_div ((hasDerivAt_id' _).sub_const U) hne
  rw [hder1.deriv, hder2.deriv]
  field_simp
  ring

/-- For W ≠ U, the sum of the squared partial derivatives of the inferred density with respect to U and W, divided by the square of that density, is 2/(W − U)². -/
theorem inferred_density_relative_sum_of_squared_derivs (a U W q e1 : ℝ) (ha : 0 < a) (hU : 0 < U) (hW : 0 < W) (hq : 0 < q) (he1 : 0 < e1)
    (hne : (e1 * (W - U) / (q * a)) ^ 2 ≠ 0) (hne1 : (W - U) ^ 2 ≠ 0) :
    ((deriv (fun U ↦ e1 * (W - U) / (q * a)) U) ^ 2 + (deriv (fun W ↦ e1 * (W - U) / (q * a)) W) ^ 2) / (e1 * (W - U) / (q * a)) ^ 2 = 2 / (W - U) ^ 2 := by
  have hder1 : HasDerivAt (fun U ↦ e1 * (W - U) / (q * a)) _ U :=
    (((hasDerivAt_id' _).const_sub W).const_mul e1).div_const (q * a)
  have hder2 : HasDerivAt (fun W ↦ e1 * (W - U) / (q * a)) _ W :=
    (((hasDerivAt_id' _).sub_const U).const_mul e1).div_const (q * a)
  rw [hder1.deriv, hder2.deriv]
  field_simp
  ring

end DensityAndDepthOfFluorineCharge
